import Mathlib

/-!
# Apparent pair interactions in the Krivoglaz–Clapp–Moss relation: linear chain and bcc lattice

A disordered A–B alloy on a rigid lattice has pair interactions V (positive favours unlike pairs); β=1/(k_BT). Inverting its equilibrium diffuse scattering with the mean-field Krivoglaz–Clapp–Moss relation gives an apparent interaction Ṽ. Here cs is the B concentration, xs=cs(1−cs) and us=1−2cs. The following formulas are taken as given.

On a chain with nearest-neighbour interaction, lam is the nearest-neighbour Warren–Cowley parameter. The pair probabilities are P_AA=(1−cs)²+xs·lam, P_BB=cs²+xs·lam and P_AB=P_BA=xs(1−lam). Further, gl=1−P_AA·P_BB/P_AB², which equals 1−exp(−2βV), and βṼ=−lam/(2xs(1+lam²)).

On the bcc lattice, v1 and v2 are the first- and second-neighbour interactions. The relative correction Ṽ/V−1 includes the asymmetry term −us²βV and the Onsager term −4xs²β²M, where M sums V² over lattice vectors. The coordination number is zc, and ts=T₀/T, with T₀ the mean-field instability temperature.

The differentiation variable y is βV for the chain and β for the bcc lattice.
-/

open Real

namespace ApparentPairInteractionsInTheKrivoglaz

/-- For the chain with positive lam, the quantity gl = 1 − P_AA·P_BB/P_AB² equals −lam/(xs(1 − lam)²). -/
theorem chain_gl_in_terms_of_warren_cowley_parameter (cs lam xs gl : ℝ) (hcs : 0 < cs) (hlam : 0 < lam) (hne : (xs * (1 - lam)) ^ 2 ≠ 0)
    (hne1 : xs * (1 - lam) ^ 2 ≠ 0) (exs : xs = cs * (1 - cs))
    (egl : gl = 1 - ((1 - cs) ^ 2 + xs * lam) * (cs ^ 2 + xs * lam) / (xs * (1 - lam)) ^ 2) :
    gl = (-lam) / (xs * (1 - lam) ^ 2) := by
  subst egl exs
  grind

/-- For the chain with positive lam, the expression −lam/(2xs(1 + lam²)) for βṼ equals gl/(2(1 − 2xs·gl)). -/
theorem chain_apparent_interaction_closed_form (cs lam xs gl : ℝ) (hcs : 0 < cs) (hlam : 0 < lam) (hne : (xs * (1 - lam)) ^ 2 ≠ 0)
    (hne1 : 2 * (1 - 2 * xs * gl) ≠ 0) (hne2 : 2 * xs * (1 + lam ^ 2) ≠ 0)
    (exs : xs = cs * (1 - cs))
    (egl : gl = 1 - ((1 - cs) ^ 2 + xs * lam) * (cs ^ 2 + xs * lam) / (xs * (1 - lam)) ^ 2) :
    gl / (2 * (1 - 2 * xs * gl)) = (-lam) / (2 * xs * (1 + lam ^ 2)) := by
  subst egl exs
  grind

/-- The chain's closed form βṼ = gl/(2(1 − 2xs·gl)), with gl = 1 − exp(−2y), has derivative 1 with respect to y = βV at y = 0. -/
theorem chain_apparent_interaction_has_unit_slope_at_zero (cs : ℝ) (hcs : 0 < cs) (hne : 2 * (1 - 2 * (cs * (1 - cs)) * (1 - exp ((-2) * 0))) ≠ 0) :
    deriv (fun y ↦ (1 - exp ((-2) * y)) / (2 * (1 - 2 * (cs * (1 - cs)) * (1 - exp ((-2) * y))))) 0 = 1 := by
  have hder : HasDerivAt (fun y ↦ (1 - exp ((-2) * y)) / (2 * (1 - 2 * (cs * (1 - cs)) * (1 - exp ((-2) * y))))) _ 0 :=
    (((hasDerivAt_id' _).const_mul (-2)).exp.const_sub 1).fun_div ((((((hasDerivAt_id' _).const_mul (-2)).exp.const_sub 1).const_mul (2 * (cs * (1 - cs)))).const_sub 1).const_mul 2) (by positivity)
  rw [hder.deriv]
  norm_num

/-- The Fourier transform of the first- and second-neighbour interactions on the bcc lattice takes the value −8v1 + 6v2 at the point (100). -/
theorem bcc_interaction_transform_at_100 (v1 v2 : ℝ) :
    8 * v1 * cos (π * 1) * cos (π * 0) * cos (π * 0) + 4 * v2 * ((cos (π * 1)) ^ 2 + (cos (π * 0)) ^ 2 + (cos (π * 0)) ^ 2) - 6 * v2 = (-8) * v1 + 6 * v2 := by
  simp
  ring

/-- With first-neighbour interactions only, inserting βv1 = ts/(2xs·zc) into the Onsager term −4xs²·zc·(βv1)² gives −ts²/zc, that is −(T₀/T)²/zc. -/
theorem onsager_term_in_terms_of_instability_temperature (cs ts zc xs : ℝ) (hcs : 0 < cs) (hts : 0 < ts) (hzc : 0 < zc) (hne : 2 * xs * zc ≠ 0)
    (exs : xs = cs * (1 - cs)) :
    (-4) * xs ^ 2 * zc * (ts / (2 * xs * zc)) ^ 2 = (-ts ^ 2) / zc := by
  subst exs
  grind

/-- The asymmetry term multiplies the ratio v2/v1 by the factor (1 − us²βv2)/(1 − us²βv1). The derivative of this factor with respect to y = β at β = 0 is us²(v1 − v2). -/
theorem slope_of_asymmetry_factor_in_interaction_ratio (cs v1 v2 us : ℝ) (hcs : 0 < cs) (hne : 1 - (1 - 2 * cs) ^ 2 * 0 * v1 ≠ 0)
    (eus : us = 1 - 2 * cs) :
    deriv (fun y ↦ (1 - (1 - 2 * cs) ^ 2 * y * v2) / (1 - (1 - 2 * cs) ^ 2 * y * v1)) 0 = us ^ 2 * (v1 - v2) := by
  subst eus
  have hder : HasDerivAt (fun y ↦ (1 - (1 - 2 * cs) ^ 2 * y * v2) / (1 - (1 - 2 * cs) ^ 2 * y * v1)) _ 0 :=
    ((((hasDerivAt_id' _).const_mul ((1 - 2 * cs) ^ 2)).mul_const v2).const_sub 1).fun_div ((((hasDerivAt_id' _).const_mul ((1 - 2 * cs) ^ 2)).mul_const v1).const_sub 1) (by positivity)
  rw [hder.deriv]
  ring

end ApparentPairInteractionsInTheKrivoglaz
